import Mathlib

/-!
# Radial motion and drift of an ion entering a toroidal magnetic field

An ion of charge q and mass m enters a curved magnetic duct with speed v straight along the field. The field is azimuthal and falls off as 1/r, where r is the distance from the axis through the centre of curvature. There is no electric field, and collisions are left out. R1 is the value of r at entry, and B1 is the field there. The angular gyrofrequency is w = q·B1/m, and the curvature drift speed is vd = m·v²/(q·B1·R1). The time since entry is t. For displacements small compared with R1, x5 = v²/(w²·R1)·(1 − cos(w·t)) is the outward radial displacement from R1 to leading order, and w·x5 is the velocity normal to the bend plane. The quantities R1, B1, q, m, v and, where it occurs, t are positive.
-/

open Real

namespace RadialMotionAndDriftOfAn

/-- The upper bound 2v²s − w²·R1²·s² on the squared radial velocity, with s = ln(r/R1), equals the square of the curvature drift speed at s = v²/(w·R1)². -/
theorem radial_velocity_sq_bound_eq_drift_speed_sq (R1 B1 q m v vd w : ℝ) (hR1 : 0 < R1) (hB1 : 0 < B1) (hq : 0 < q) (hm : 0 < m)
    (hv : 0 < v) (evd : vd = m * v ^ 2 / (q * B1 * R1)) (ew : w = q * B1 / m) :
    2 * v ^ 2 * (v ^ 2 / (w * R1) ^ 2) - (q * B1 / m) ^ 2 * R1 ^ 2 * (v ^ 2 / (w * R1) ^ 2) ^ 2 = vd ^ 2 := by
  subst ew evd
  field_simp
  ring

/-- The leading-order velocity normal to the bend plane, w·x5, equals the curvature drift speed times 1 − cos(w·t). -/
theorem normal_velocity_eq_drift_speed_mul_one_sub_cos (R1 B1 q m v t vd w x5 : ℝ) (hR1 : 0 < R1) (hB1 : 0 < B1) (hq : 0 < q) (hm : 0 < m)
    (hv : 0 < v) (ht : 0 < t) (evd : vd = m * v ^ 2 / (q * B1 * R1)) (ew : w = q * B1 / m)
    (ex5 : x5 = v ^ 2 / (w ^ 2 * R1) * (1 - cos (w * t))) :
    w * x5 = vd * (1 - cos (w * t)) := by
  subst ex5 ew evd
  field_simp

end RadialMotionAndDriftOfAn
